import Mathlib

/-!
# Equivalent permittivity of a spherical pore lined with a water film

A spherical pore of radius R, lined with a water film of thickness t around an empty core, lies in an unbounded solid under a uniform electrostatic field E₀. The media are homogeneous, isotropic, linear dielectrics without free interface charge. Relative permittivities are 1 (core), w (film) and h (solid).

A homogeneous sphere of radius R and permittivity y adds the outside potential E₀R³cosθ/r² times the dipole factor (y−h)/(y+2h), with r measured from its centre and θ from the field. The equivalent permittivity Yf is the y that reproduces the pore's outside potential; its closed form is taken as a hypothesis.

Further, x = t/R, f = (1−x)³ is the core's volume share, and u = 1−x+x²/3 is the film's share 1−f divided by 3x. K = (w−1)(2w+1)/w is the first-order coefficient in Yf = 1+Kx+O(x²).
-/

open Real

namespace EquivalentPermittivityOfASphericalPore

/-- For positive permittivities, the derivative of the dipole factor (y − h)/(y + 2h) with respect to the sphere's permittivity y is 3h/(y + 2h)². -/
theorem deriv_dipole_factor (h y : ℝ) (hh : 0 < h) (hy : 0 < y) :
    deriv (fun y ↦ (y - h) / (y + 2 * h)) y = 3 * h / (y + 2 * h) ^ 2 := by
  have hder : HasDerivAt (fun y ↦ (y - h) / (y + 2 * h)) _ y :=
    ((hasDerivAt_id' _).sub_const h).fun_div ((hasDerivAt_id' _).add_const (2 * h)) (by positivity)
  rw [hder.deriv]
  ring

/-- Given the closed form of the equivalent permittivity Yf, its excess over the empty-pore value 1 is (1 − f)(w − 1)(2w + 1)/(3w − (1 − f)(w − 1)), provided the denominators are nonzero. -/
theorem equivalent_permittivity_excess_over_empty_pore (w f Yf : ℝ) (hw : 0 < w) (hf : 0 < f) (hne : 2 * w + 1 + f * (w - 1) ≠ 0)
    (hne1 : 3 * w - (1 - f) * (w - 1) ≠ 0)
    (eYf : Yf = w * (2 * w + 1 - 2 * f * (w - 1)) / (2 * w + 1 + f * (w - 1))) :
    Yf - 1 = (1 - f) * (w - 1) * (2 * w + 1) / (3 * w - (1 - f) * (w - 1)) := by
  subst eYf
  grind

/-- The difference between 1 − x/3 and u, the film's volume share divided by 3x, equals x(2 − x)/3. -/
theorem film_share_factor_gap_to_linear_expression (x u : ℝ) (hx : 0 < x) (eu : u = 1 - x + x ^ 2 / 3) :
    1 - x / 3 - u = x * (2 - x) / 3 := by
  subst eu
  ring

/-- The thin-film coefficient K is the sum of 2(w − 1), its tangential-field part, and 1 − 1/w, its normal-field part. -/
theorem thin_film_coefficient_eq_tangential_add_normal (w K : ℝ) (hw : 0 < w) (eK : K = (w - 1) * (2 * w + 1) / w) :
    K = 2 * (w - 1) + (1 - 1 / w) := by
  subst eK
  field_simp

/-- The first-order excess permittivity 3x(w − 1) from averaging over the pore volume, minus the first-order excess Kx of the equivalent permittivity, equals x(w − 1)²/w. -/
theorem first_order_volume_average_sub_thin_film_excess (w x K : ℝ) (hw : 0 < w) (hx : 0 < x) (eK : K = (w - 1) * (2 * w + 1) / w) :
    3 * x * (w - 1) - K * x = x * (w - 1) ^ 2 / w := by
  subst eK
  field_simp
  ring

end EquivalentPermittivityOfASphericalPore
